import Mathlib

/-!
# Multiphonon relaxation at strong coupling: surface crossing and temperature dependence of the rate

An electron passes radiationlessly between two levels with constant coupling. The lattice modes are harmonic, share one frequency ω, start in thermal equilibrium at temperature T, and are displaced between the levels.

Gs is the energy gap, Ms the reorganisation energy, and As = (Gs − Ms)²/(4Ms) the activation energy. Along the line from the initial minimum (y = 0) to the final minimum (y = 1), the potential surfaces are Gs + Ms·y² and Ms·(1 − y)².

The golden-rule rate, in the Gaussian strong-coupling approximation, is taken as given: k ∝ exp(−As/Ts)/√Ts. Here Ts = (ħω/2)·coth(ħω/(2k_BT)) is the effective thermal energy, with k_B Boltzmann's constant. For a hot lattice, k ∝ √b·exp(−As·b), where b = 1/(k_BT). Temperature-independent prefactors are omitted, and log is the natural logarithm.
-/

open Real

namespace MultiphononRelaxationAtStrongCouplingSurface

/-- For positive gap Gs and reorganisation energy Ms, the initial surface Gs + Ms·y² and the final surface Ms·(1 − y)² have equal energy at y = (Ms − Gs)/(2Ms). -/
theorem potential_surfaces_cross (Ms Gs : ℝ) (hMs : 0 < Ms) (hGs : 0 < Gs) :
    Gs + Ms * ((Ms - Gs) / (2 * Ms)) ^ 2 - Ms * (1 - (Ms - Gs) / (2 * Ms)) ^ 2 = 0 := by
  field_simp
  ring

/-- For positive b and As, minus the derivative of the logarithm of the hot-lattice rate factor √b·exp(−As·b) with respect to b is As − 1/(2b), that is, the activation energy less k_BT/2. -/
theorem hot_lattice_apparent_activation_energy (b As : ℝ) (hb : 0 < b) (hAs : 0 < As) :
    -deriv (fun b ↦ log (√b * exp ((-As) * b))) b = As - 1 / (2 * b) := by
  have hder : HasDerivAt (fun b ↦ log (√b * exp ((-As) * b))) _ b :=
    (((hasDerivAt_id' _).sqrt (by positivity)).fun_mul ((hasDerivAt_id' _).const_mul (-As)).exp).log (by positivity)
  rw [hder.deriv]
  field_simp
  rw [Real.sq_sqrt (by positivity)]
  ring

/-- For positive Ts and As, the derivative of the logarithm of the rate factor exp(−As/Ts)/√Ts with respect to the effective thermal energy Ts, at fixed As, is As/Ts² − 1/(2Ts). -/
theorem log_rate_derivative_in_effective_thermal_energy (Ts As : ℝ) (hTs : 0 < Ts) (hAs : 0 < As) :
    deriv (fun Ts ↦ log (exp ((-As) / Ts) / √Ts)) Ts = As / Ts ^ 2 - 1 / (2 * Ts) := by
  have hder : HasDerivAt (fun Ts ↦ log (exp ((-As) / Ts) / √Ts)) _ Ts :=
    (((hasDerivAt_const _ (-As)).fun_div (hasDerivAt_id' _) (by positivity)).exp.fun_div ((hasDerivAt_id' _).sqrt (by positivity)) (by positivity)).log (by positivity)
  rw [hder.deriv]
  field_simp
  rw [Real.sq_sqrt (by positivity)]
  ring

end MultiphononRelaxationAtStrongCouplingSurface
